import Mathlib

/-!
# Stored energy and equivalent capacitances of a 2DEG region under a field plate

A transistor with a two-dimensional electron gas (2DEG) is held off by its gate while the drain–source voltage rises slowly from zero. One region of the 2DEG lies under a field plate connected to the source. The field there is vertical, fringing is neglected, and all charge other than the 2DEG electrons stays fixed.

In the first theorem, s is the magnitude of the 2DEG charge per area at zero voltage, w the area of the region, x the thickness of the insulator under the plate, g its permittivity, and b the sum of thickness over permittivity for the other layers between plate and 2DEG. The region is empty at the depletion voltage s·(x/g + b).

In the second, a is the capacitance between plate and region before depletion (areal capacitance times area), w the drain–source voltage, and p the smaller of w and the depletion voltage. The region's output charge is a·p and its stored energy a·p²/2.
-/

open Real

namespace StoredEnergyAndEquivalentCapacitancesOf

/-- The stored energy of a fully depleted region, differentiated with respect to the insulator thickness x, gives s²·w/(2·g). -/
theorem deriv_depleted_region_energy_wrt_insulator_thickness (b w x g s : ℝ) (hb : 0 < b) (hw : 0 < w) (hx : 0 < x) (hg : 0 < g) (hs : 0 < s) :
    deriv (fun x ↦ s * w / 2 * s * (x / g + b)) x = s ^ 2 * w / (2 * g) := by
  have hder : HasDerivAt (fun x ↦ s * w / 2 * s * (x / g + b)) _ x :=
    (((hasDerivAt_id' _).div_const g).add_const b).const_mul (s * w / 2 * s)
  rw [hder.deriv]
  ring

/-- For one region, the constant capacitance that holds the same charge at the voltage w, minus the one that holds the same energy, equals a·p·(w − p)/w². -/
theorem charge_equivalent_sub_energy_equivalent_capacitance (a p w : ℝ) (ha : 0 < a) (hp : 0 < p) (hw : 0 < w) :
    a * p / w - a * p ^ 2 / w ^ 2 = a * p * (w - p) / w ^ 2 := by
  field_simp

end StoredEnergyAndEquivalentCapacitancesOf
